import Mathlib

/-!
# Singlet weights and the second-order j-mixing shift in an ℓ⁴ˡ⁺¹s configuration

An s electron (spin s₁) and a hole (spin s₂, angular momentum j₂) in a shell of orbital angular momentum l couple to total angular momentum J. With fixed radial functions and ħ = 1, H = −z l·s₂ + 2 Ks P plus a constant. Here z > 0 is the spin-orbit constant, Ks > 0 the exchange energy Gˡ/(2l+1), and P = 1/4 − s₁·s₂ the singlet projector. Pandya particle-hole energies are levels if j₂ = l ± 1/2 is definite. The projection theorem then replaces s₂ by ±j₂/(2l+1); wplus and wminus are the corresponding singlet weights ⟨P⟩ at J = l. Ds = (2l+1)z/2 is the spin-orbit splitting, bs = 1/(2l+1), and xs = 2Ks/Ds. Mixing of j₂ shifts the two J = l levels oppositely, to leading order in xs by Ds(1 − bs²)xs²/4. The theorems verify algebraic steps for real l > 0.
-/

open Real

namespace SingletWeightsAndTheSecondOrder

/-- For j₂ = l + 1/2 and J = l, the projection-theorem expression for the singlet weight, 1/4 − [J(J+1) − j₂(j₂+1) − 3/4]/(2(2l+1)), equals wplus = (l+1)/(2l+1). -/
theorem singlet_weight_for_j_eq_l_add_half (l wplus : ℝ) (hl : 0 < l) (ewplus : wplus = (l + 1) / (2 * l + 1)) :
    1 / 4 - (l * (l + 1) - (l + 1 / 2) * (l + 3 / 2) - 3 / 4) / (2 * (2 * l + 1)) = wplus := by
  subst ewplus
  field_simp
  ring

/-- For j₂ = l − 1/2 and J = l, the projection-theorem expression for the singlet weight, 1/4 + [J(J+1) − j₂(j₂+1) − 3/4]/(2(2l+1)), equals wminus = l/(2l+1). -/
theorem singlet_weight_for_j_eq_l_sub_half (l wminus : ℝ) (hl : 0 < l) (ewminus : wminus = l / (2 * l + 1)) :
    1 / 4 + (l * (l + 1) - (l - 1 / 2) * (l + 1 / 2) - 3 / 4) / (2 * (2 * l + 1)) = wminus := by
  subst ewminus
  field_simp
  ring

/-- The second-order shift Ds(1 − bs²)xs²/4, written in terms of the exchange energy Ks and the spin-orbit constant z, equals 8l(l+1)Ks²/((2l+1)³z). -/
theorem second_order_shift_in_terms_of_exchange_and_spin_orbit (l z Ks Ds bs xs : ℝ) (hl : 0 < l) (hz : 0 < z) (hKs : 0 < Ks)
    (eDs : Ds = (2 * l + 1) * z / 2) (ebs : bs = 1 / (2 * l + 1)) (exs : xs = 2 * Ks / Ds) :
    Ds * (1 - bs ^ 2) * xs ^ 2 / 4 = 8 * l * (l + 1) * Ks ^ 2 / ((2 * l + 1) ^ 3 * z) := by
  subst exs ebs eDs
  field_simp
  ring

end SingletWeightsAndTheSecondOrder
